import Mathlib

/-!
# Stitching mismatch between neighbouring fields of an electron-beam writer

An electron-beam writer exposes square fields of side L, and its stage steps by exactly L between them. Points (x, y) are measured from the field centre. Every field has the same gain error gg, counterclockwise rotation angle qq and cubic distortion coefficient kk. To first order, a written point is displaced by

dx = gg·x − qq·y + kk·(x² + y²)·x,
dy = gg·y + qq·x + kk·(x² + y²)·y.

A boundary point is (L/2, y) in the left field and (−L/2, y) in the right field. The mismatch is left displacement minus right displacement; its x component is normal to the boundary, its y component tangential. Magnetic deflection at fixed coil current is inversely proportional to the momentum p. With w = T/(mc²), the kinetic energy over the rest energy, p/(mc) = √(w(w + 2)). The variable t is a counterclockwise rotation angle.
-/

open Real

namespace StitchingMismatchBetweenNeighbouringFieldsOf

/-- For positive kinetic energy, the logarithmic derivative of the relativistic momentum with respect to the kinetic energy, d ln p / d ln w, equals (w + 1)/(w + 2). -/
theorem log_derivative_of_momentum_in_kinetic_energy (w : ℝ) (hw : 0 < w) :
    w * deriv (fun w ↦ log (√(w * (w + 2)))) w = (w + 1) / (w + 2) := by
  have hder : HasDerivAt (fun w ↦ log (√(w * (w + 2)))) _ w :=
    (((hasDerivAt_id' _).fun_mul ((hasDerivAt_id' _).add_const 2)).sqrt (by positivity)).log (by positivity)
  rw [hder.deriv]
  field_simp
  rw [Real.sq_sqrt (by positivity)]
  ring

/-- When the point (x, y) is rotated about the field centre, the derivative of its x coordinate with respect to the angle t is −y at t = 0. -/
theorem rotation_first_order_x_displacement (x y : ℝ) :
    deriv (fun t ↦ cos t * x - sin t * y) 0 = -y := by
  have hder : HasDerivAt (fun t ↦ cos t * x - sin t * y) _ 0 :=
    ((hasDerivAt_id' _).cos.mul_const x).fun_sub ((hasDerivAt_id' _).sin.mul_const y)
  rw [hder.deriv]
  norm_num

/-- When the point (x, y) is rotated about the field centre, the derivative of its y coordinate with respect to the angle t is x at t = 0. -/
theorem rotation_first_order_y_displacement (x y : ℝ) :
    deriv (fun t ↦ sin t * x + cos t * y) 0 = x := by
  have hder : HasDerivAt (fun t ↦ sin t * x + cos t * y) _ 0 :=
    ((hasDerivAt_id' _).sin.mul_const x).fun_add ((hasDerivAt_id' _).cos.mul_const y)
  rw [hder.deriv]
  norm_num

/-- The normal mismatch at position y along the boundary is gg·L + kk·L·(L²/4 + y²), independent of the rotation. -/
theorem normal_mismatch_from_gain_and_cubic_distortion (y L gg qq kk : ℝ) :
    gg * (L / 2) - qq * y + kk * ((L / 2) ^ 2 + y ^ 2) * (L / 2) - (gg * ((-L) / 2) - qq * y + kk * (((-L) / 2) ^ 2 + y ^ 2) * ((-L) / 2)) = gg * L + kk * L * (L ^ 2 / 4 + y ^ 2) := by
  ring

/-- The tangential mismatch is qq·L all along the boundary, independent of the gain error and the cubic distortion. -/
theorem tangential_mismatch_from_rotation_alone (y L gg qq kk : ℝ) :
    gg * y + qq * (L / 2) + kk * ((L / 2) ^ 2 + y ^ 2) * y - (gg * y + qq * ((-L) / 2) + kk * (((-L) / 2) ^ 2 + y ^ 2) * y) = qq * L := by
  ring

/-- At the corner y = L/2, the cubic part of the normal mismatch equals kk·L³/2. -/
theorem cubic_normal_mismatch_at_corner (L kk : ℝ) :
    kk * L * (L ^ 2 / 4 + (L / 2) ^ 2) = kk * L ^ 3 / 2 := by
  ring

/-- With the gain error trimmed to −3·kk·L²/8, the remaining normal mismatch is kk·L·(y² − L²/8). -/
theorem normal_mismatch_after_gain_trim (y L kk : ℝ) :
    (-3) * kk * L ^ 2 / 8 * L + kk * L * (L ^ 2 / 4 + y ^ 2) = kk * L * (y ^ 2 - L ^ 2 / 8) := by
  ring

end StitchingMismatchBetweenNeighbouringFieldsOf
